import Mathlib

/-!
# Hard-sphere collisions of a sputtered atom with gas atoms at rest

A sputtered atom of mass m collides elastically with a resting gas atom of mass M. Both are smooth hard spheres, with centres a distance d apart at contact. Throughout, a = M/m.

In the first three theorems, y = b/d, where b is the impact parameter; the centre-of-mass deflection χ has cos χ = 2y²−1. In units of the incoming speed, the sputtered atom leaves with forward velocity 1−2a(1−y²)/(1+a) and sideways velocity 2ay√(1−y²)/(1+a), and the gas atom recoils with speed 2√(1−y²)/(1+a).

In the derivative theorem, y is cos χ itself, and (1+ay)/√(1+a²+2ay) is the deflection cosine in the gas frame.

Averaging over cos χ, uniform on [−1, 1], gives the mean gas-frame deflection cosine c = 1−a²/3 for a ≤ 1 and the mean retained energy fraction η = (1+a²)/(1+a)². The transport length is λ/(1−c), with λ the mean free path. These expressions are taken as given.
-/

open Real

namespace HardSphereCollisionsOfASputtered

/-- The sputtered atom's velocity component along its incoming direction after the collision, in units of the incoming speed, equals (1 + a cos χ)/(1 + a), where cos χ = 2y² − 1. -/
theorem forward_velocity_in_terms_of_cm_cosine (a y : ℝ) (ha : 0 < a) (hy : 0 < y) :
    1 - 2 * a / (1 + a) * (1 - y ^ 2) = (1 + a * (2 * y ^ 2 - 1)) / (1 + a) := by
  field_simp
  ring

/-- The squares of the forward and sideways velocities, whose sum is the fraction of its energy that the sputtered atom keeps, add up to (1 + a² + 2a cos χ)/(1 + a)², where cos χ = 2y² − 1. -/
theorem retained_energy_fraction_in_terms_of_cm_cosine (a y : ℝ) (ha : 0 < a) (hy : 0 < y) :
    (1 - 2 * a / (1 + a) * (1 - y ^ 2)) ^ 2 + (2 * a / (1 + a)) ^ 2 * y ^ 2 * (1 - y ^ 2) = (1 + a ^ 2 + 2 * a * (2 * y ^ 2 - 1)) / (1 + a) ^ 2 := by
  field_simp
  ring

/-- The fractions of the incoming kinetic energy in the sputtered atom's forward motion, in its sideways motion and in the recoil of the gas atom add up to 1. -/
theorem retained_and_recoil_energy_fractions_sum_to_one (a y : ℝ) (ha : 0 < a) (hy : 0 < y) :
    (1 - 2 * a / (1 + a) * (1 - y ^ 2)) ^ 2 + (2 * a / (1 + a)) ^ 2 * y ^ 2 * (1 - y ^ 2) + a * (2 / (1 + a)) ^ 2 * (1 - y ^ 2) = 1 := by
  field_simp
  ring

/-- With c = 1 − a²/3, the mean deflection cosine for gas atoms no heavier than the sputtered atom, the transport length in units of the mean free path, 1/(1 − c), equals 3/a². -/
theorem transport_length_ratio_for_light_gas (a : ℝ) (ha : 0 < a) (hne : 1 - (1 - a ^ 2 / 3) ≠ 0) :
    1 / (1 - (1 - a ^ 2 / 3)) = 3 / a ^ 2 := by
  ring

/-- The mean fraction of the energy lost in one collision, 1 − η, equals 2a/(1 + a)². -/
theorem mean_energy_fraction_lost_per_collision (a : ℝ) (ha : 0 < a) :
    1 - (1 + a ^ 2) / (1 + a) ^ 2 = 2 * a / (1 + a) ^ 2 := by
  field_simp
  ring

/-- The mean retained energy fraction η minus 1/2 equals (a − 1)²/(2(1 + a)²). -/
theorem mean_retained_energy_fraction_minus_half (a : ℝ) (ha : 0 < a) :
    (1 + a ^ 2) / (1 + a) ^ 2 - 1 / 2 = (a - 1) ^ 2 / (2 * (1 + a) ^ 2) := by
  field_simp
  ring

/-- For a positive centre-of-mass deflection cosine y, the derivative of the gas-frame deflection cosine with respect to y is a²(a + y)/(√(1 + a² + 2ay))³. -/
theorem derivative_of_gas_frame_cosine_wrt_cm_cosine (a y : ℝ) (ha : 0 < a) (hy : 0 < y) :
    deriv (fun y ↦ (1 + a * y) / √(1 + a ^ 2 + 2 * a * y)) y = a ^ 2 * (a + y) / (√(1 + a ^ 2 + 2 * a * y)) ^ 3 := by
  have hder : HasDerivAt (fun y ↦ (1 + a * y) / √(1 + a ^ 2 + 2 * a * y)) _ y :=
    (((hasDerivAt_id' _).const_mul a).const_add 1).fun_div ((((hasDerivAt_id' _).const_mul (2 * a)).const_add (1 + a ^ 2)).sqrt (by positivity)) (by positivity)
  rw [hder.deriv]
  field_simp
  rw [Real.sq_sqrt (by positivity)]
  ring

end HardSphereCollisionsOfASputtered
